import Mathlib

/-!
# Cesium f quantum defect from a Landau–Zener passage at |m| = 3

A cesium Rydberg atom with |m| = 3 is ramped through the avoided crossing between the uppermost Stark level of the manifold with principal quantum number q and the lowest level of manifold q + 1. Here q is treated as a positive real number. An f state with small quantum defect x has energy −1/(2(q − x)²) in hartrees. To first order, a parabolic state's energy changes with field at the rate (3/2)qk, in units of ea₀, where k = n₁ − n₂ is the difference of its parabolic quantum numbers. The crossing levels have k = q − 4 and, in manifold q + 1, k = −(q − 3). In the two-level Landau–Zener model, the probability of staying in the initial parabolic state at ramp rate r is exp(−b/r), with b > 0. The gap and |x| are both proportional to √b.
-/

open Real

namespace CesiumFQuantumDefectFromA

/-- The derivative of the energy −1/(2(q − x)²) with respect to the quantum defect x, taken at x = 0, is −1/q³ in hartrees. -/
theorem energy_derivative_at_zero_quantum_defect (q : ℝ) (hq : 0 < q) (hne : 2 * (q - 0) ^ 2 ≠ 0) :
    deriv (fun x ↦ (-1) / (2 * (q - x) ^ 2)) 0 = (-1) / q ^ 3 := by
  have hder : HasDerivAt (fun x ↦ (-1) / (2 * (q - x) ^ 2)) _ 0 :=
    (hasDerivAt_const _ (-1)).fun_div ((((hasDerivAt_id' _).const_sub q).fun_pow 2).const_mul 2) (by positivity)
  rw [hder.deriv]
  grind

/-- The difference of the linear Stark slopes of the two crossing levels, (3/2)[q(q − 4) + (q + 1)(q − 3)] in units of ea₀, equals (3/2)(2q² − 6q − 3). -/
theorem stark_slope_difference_of_crossing_levels (q : ℝ) (hq : 0 < q) :
    3 / 2 * (q * (q - 4) + (q + 1) * (q - 3)) = 3 / 2 * (2 * q ^ 2 - 6 * q - 3) := by
  ring

/-- For a positive Landau–Zener parameter b, b times the derivative of ln √b with respect to b is 1/2: to first order, the relative change of √b is half that of b. -/
theorem log_sensitivity_of_sqrt_landau_zener_parameter_eq_half (b : ℝ) (hb : 0 < b) :
    b * deriv (fun b ↦ log (√b)) b = 1 / 2 := by
  have hder : HasDerivAt (fun b ↦ log (√b)) _ b :=
    ((hasDerivAt_id' _).sqrt (by positivity)).log (by positivity)
  rw [hder.deriv]
  grind

end CesiumFQuantumDefectFromA
